import Mathlib

/-!
# Two steps toward Kirchhoff's edge correction for a disc capacitor

A conducting disc of radius a and zero thickness lies in vacuum at height h ≪ a above a grounded plane. The potential above the disc is approximated using the half-space Dirichlet Green's function G = (1/R − 1/R″)/(4π), where R and R″ are the distances from the field point to the source and its mirror image. Here z is the field point's height, zp the source's height, and p their separation parallel to the plane.

Matched asymptotic expansions give the capacitance to ground, divided by ε₀, as approximately πa²/h + 2a[ln(8πa/h) − 1]. By reflection, two oppositely charged coaxial discs at spacing d = 2h have half this capacitance. These results are taken as premises; the theorems verify one derivative and one algebraic conversion. In the statements, log is the natural logarithm.
-/

open Real

namespace TwoStepsTowardKirchhoffSEdge

/-- For z > 0 and p > 0, the derivative of the half-space Green's function with respect to the source height zp, taken on the plane zp = 0, equals z/(2πR³) with R = √(p² + z²). -/
theorem half_space_green_function_deriv_on_plane (z p : ℝ) (hz : 0 < z) (hp : 0 < p) (hne : √(p ^ 2 + (z - 0) ^ 2) ≠ 0)
    (hne1 : √(p ^ 2 + (z + 0) ^ 2) ≠ 0) :
    deriv (fun zp ↦ (1 / √(p ^ 2 + (z - zp) ^ 2) - 1 / √(p ^ 2 + (z + zp) ^ 2)) / (4 * π)) 0 = z / (2 * π * (√(p ^ 2 + z ^ 2)) ^ 3) := by
  have hder : HasDerivAt (fun zp ↦ (1 / √(p ^ 2 + (z - zp) ^ 2) - 1 / √(p ^ 2 + (z + zp) ^ 2)) / (4 * π)) _ 0 :=
    (((hasDerivAt_const _ 1).fun_div (((((hasDerivAt_id' _).const_sub z).fun_pow 2).const_add (p ^ 2)).sqrt (by positivity)) (by positivity)).fun_sub ((hasDerivAt_const _ 1).fun_div (((((hasDerivAt_id' _).const_add z).fun_pow 2).const_add (p ^ 2)).sqrt (by positivity)) (by positivity))).div_const (4 * π)
  rw [hder.deriv]
  ring

/-- For positive a and d, half of the disc-to-ground expression πa²/h + 2a[ln(8πa/h) − 1] at h = d/2 equals Kirchhoff's two-disc expression πa²/d + a[ln(16πa/d) − 1], both in units where ε₀ = 1. -/
theorem half_ground_capacitance_formula_eq_kirchhoff_formula (a d : ℝ) (ha : 0 < a) (hd : 0 < d) :
    (π * a ^ 2 / (d / 2) + 2 * a * (log (8 * π * a / (d / 2)) - 1)) / 2 = π * a ^ 2 / d + a * (log (16 * π * a / d) - 1) := by
  ring

end TwoStepsTowardKirchhoffSEdge
